import Mathlib

/-!
# Transmission-line model of a metal contact on a sheet, with and without a phase boundary under the metal

A metal covers a sheet from x = 0 to x = ell. Conduction is steady, ohmic and one-dimensional, the metal is equipotential, each phase is uniform, and current reaches the metal only through the covered face. Rs is the sheet resistance, rho the specific contact resistivity, lam = √(rho/Rs) the transfer length, and zz = √(rho·Rs). Jc is the current per unit width entering at x = 0. The transmission-line profiles of the current per unit width, j(x), and the voltage relative to the metal, V(x), are taken as given.

In a second geometry, a semiconducting segment with parameters Rs and rho extends under the metal to a phase boundary at x = a. Zl is the width-normalised load resistance of this boundary in series with a long metallic-phase region beyond it, and ta = tanh(a/lam).
-/

open Real

namespace TransmissionLineModelOfAMetal

/-- The current profile j(x) = Jc·sinh((ell − x)/lam)/sinh(ell/lam) equals the injected current per unit width, Jc, at the metal edge x = 0. -/
theorem current_at_metal_edge_eq_injected_current (ell rho Rs Jc : ℝ) (hell : 0 < ell) (hrho : 0 < rho) (hRs : 0 < Rs) (hJc : 0 < Jc) :
    Jc * sinh ((ell - 0) / √(rho / Rs)) / sinh (ell / √(rho / Rs)) = Jc := by
  field_simp
  ring

/-- The current profile j(x) = Jc·sinh((ell − x)/lam)/sinh(ell/lam) vanishes at the far end of the contact, stated as j(ell) + Jc = Jc. -/
theorem current_vanishes_at_far_end (ell rho Rs Jc : ℝ) (hell : 0 < ell) (hrho : 0 < rho) (hRs : 0 < Rs) (hJc : 0 < Jc) :
    Jc * sinh ((ell - ell) / √(rho / Rs)) / sinh (ell / √(rho / Rs)) + Jc = Jc := by
  norm_num

/-- For the voltage profile V(x) = Jc·zz·cosh((ell − x)/lam)/sinh(ell/lam), the width-normalised resistance V(0)/Jc just inside the metal edge equals zz/tanh(ell/lam), that is, zz·coth(ell/lam). -/
theorem finite_contact_resistance_eq_coth (ell rho Rs Jc lam zz : ℝ) (hell : 0 < ell) (hrho : 0 < rho) (hRs : 0 < Rs)
    (hJc : 0 < Jc) (elam : lam = √(rho / Rs)) (ezz : zz = √(rho * Rs)) :
    Jc * √(rho * Rs) * cosh ((ell - 0) / √(rho / Rs)) / sinh (ell / √(rho / Rs)) / Jc = zz / tanh (ell / lam) := by
  subst ezz elam
  simp only [Real.sinh_eq, Real.cosh_eq, Real.tanh_eq_sinh_div_cosh]
  field_simp
  ring

/-- For the semiconducting segment's profiles V = j(a)·(Zl·cosh ξ + zz·sinh ξ) and j = j(a)·(cosh ξ + (Zl/zz)·sinh ξ), with ξ = (a − x)/lam, the ratio V/j at the phase boundary x = a equals the load Zl. -/
theorem voltage_current_ratio_at_boundary_eq_load (a rho Rs Zl : ℝ) (ha : 0 < a) (hrho : 0 < rho) (hRs : 0 < Rs) (hZl : 0 < Zl)
    (hne : cosh ((a - a) / √(rho / Rs)) + Zl / √(rho * Rs) * sinh ((a - a) / √(rho / Rs)) ≠ 0) :
    (Zl * cosh ((a - a) / √(rho / Rs)) + √(rho * Rs) * sinh ((a - a) / √(rho / Rs))) / (cosh ((a - a) / √(rho / Rs)) + Zl / √(rho * Rs) * sinh ((a - a) / √(rho / Rs))) = Zl := by
  norm_num

/-- For the same profiles of the segment loaded by Zl, the width-normalised contact resistance V/j at the metal edge x = 0 equals zz·(Zl + zz·ta)/(zz + Zl·ta). -/
theorem loaded_segment_resistance_at_metal_edge (a rho Rs Zl lam ta zz : ℝ) (ha : 0 < a) (hrho : 0 < rho) (hRs : 0 < Rs) (hZl : 0 < Zl)
    (hne : cosh ((a - 0) / √(rho / Rs)) + Zl / √(rho * Rs) * sinh ((a - 0) / √(rho / Rs)) ≠ 0)
    (elam : lam = √(rho / Rs)) (eta : ta = tanh (a / lam)) (ezz : zz = √(rho * Rs)) :
    (Zl * cosh ((a - 0) / √(rho / Rs)) + √(rho * Rs) * sinh ((a - 0) / √(rho / Rs))) / (cosh ((a - 0) / √(rho / Rs)) + Zl / √(rho * Rs) * sinh ((a - 0) / √(rho / Rs))) = zz * (Zl + zz * ta) / (zz + Zl * ta) := by
  subst ezz eta elam
  simp only [Real.sinh_eq, Real.cosh_eq, Real.tanh_eq_sinh_div_cosh]
  field_simp
  ring

end TransmissionLineModelOfAMetal
